import Mathlib

/-!
# Current crowding in a metal contact on a silicon sheet

A current i0 passes from a thin silicon sheet of sheet resistance r into a metal contact of width q and length b along the current. The position x runs from the edge where the current arrives (x = 0) to the far edge (x = b). The sheet potential varies only along x, the metal face is an equipotential, the interface is ohmic with contact resistivity ρc, and no current passes beyond the far edge. The transfer length is l = √(ρc/r), so ρc = r·l². Under these premises the silicon potential relative to the metal is

V(x) = i0·r·l·cosh((b − x)/l) / (q·sinh(b/l)).

The theorems take this expression as given. The contact resistance is Rc = V(0)/i0 and the contact area is q·b. The quantities b, l, q, r and i0 are all positive.
-/

open Real

namespace CurrentCrowdingInAMetalContact

/-- At the edge x = 0, the derivative of the potential V with respect to x is −r·i0/q, the value given by Ohm's law for a sheet carrying the full current i0. -/
theorem potential_slope_at_entry_edge (b l q r i0 : ℝ) (hb : 0 < b) (hl : 0 < l) (hq : 0 < q) (hr : 0 < r) (hi0 : 0 < i0) :
    deriv (fun x ↦ i0 * r * l * cosh ((b - x) / l) / (q * sinh (b / l))) 0 = (-r) * i0 / q := by
  have hder : HasDerivAt (fun x ↦ i0 * r * l * cosh ((b - x) / l) / (q * sinh (b / l))) _ 0 :=
    ((((hasDerivAt_id' _).const_sub b).div_const l).cosh.const_mul (i0 * r * l)).div_const (q * sinh (b / l))
  rw [hder.deriv]
  field_simp
  ring

/-- The contact resistance V(0)/i0 times the contact area q·b equals the contact resistivity r·l² times u·coth u, where u = b/l is the ratio of contact length to transfer length. -/
theorem contact_resistance_times_area_eq_resistivity_mul_u_coth_u (b l q r i0 : ℝ) (hb : 0 < b) (hl : 0 < l) (hq : 0 < q) (hr : 0 < r) (hi0 : 0 < i0) :
    i0 * r * l * cosh ((b - 0) / l) / (q * sinh (b / l)) * q * b / i0 = r * l ^ 2 * (b / l) * cosh (b / l) / sinh (b / l) := by
  field_simp
  ring

end CurrentCrowdingInAMetalContact
